import Mathlib

/-!
# Shot noise and thermal noise of an ideal junction diode

An ideal diode in the dark has saturation current J and voltage V, positive in the forward direction; v = qV/(kT), with elementary charge q, Boltzmann's constant k and temperature T. The forward flow is J·exp v, the reverse flow is J, and the net current is their difference, J·(exp v − 1). Carrier crossings are assumed independent, each moving one charge q, so the one-sided low-frequency current noise density at fixed voltage is 2q times the sum of the flows. Noise densities are divided by q in the first three theorems. The thermal expression 4kTg, with slope conductance g = dI/dV of the net current I, then becomes 4·dI/dv.

In the last theorem, t = T/T₀ and a = E/(kT₀), with reference temperature T₀ and activation energy E. The saturation current relative to its value at T₀ is assumed to be exp(a·(1 − 1/t)).
-/

open Real

namespace ShotNoiseAndThermalNoiseOf

/-- Twice the sum of the forward and reverse flows equals twice the sum of the net current and two saturation currents. -/
theorem shot_noise_from_net_current (v J : ℝ) (hJ : 0 < J) :
    2 * (J * exp v + J) = 2 * (J * (exp v - 1) + 2 * J) := by
  ring

/-- At zero bias, the thermal expression 4kTg, divided by q, equals 4J, the shot noise density of the two balanced flows divided by q. -/
theorem thermal_noise_eq_shot_noise_at_zero_bias (J : ℝ) (hJ : 0 < J) :
    4 * deriv (fun v ↦ J * (exp v - 1)) 0 = 4 * J := by
  have hder : HasDerivAt (fun v ↦ J * (exp v - 1)) _ 0 :=
    ((hasDerivAt_id' _).exp.sub_const 1).const_mul J
  rw [hder.deriv]
  norm_num

/-- At any bias, the thermal expression 4kTg minus 2q times the net current equals the shot noise density of the two flows, with both sides divided by q. -/
theorem shot_noise_eq_thermal_form_sub_current_term (v J : ℝ) (hJ : 0 < J) :
    4 * deriv (fun v ↦ J * (exp v - 1)) v - 2 * J * (exp v - 1) = 2 * J * (exp v + 1) := by
  have hder : HasDerivAt (fun v ↦ J * (exp v - 1)) _ v :=
    ((hasDerivAt_id' _).exp.sub_const 1).const_mul J
  rw [hder.deriv]
  ring

/-- The relative changes of the noise density from its zero-bias value, taken at the biases v and −v and the same temperature, add up to cosh v − 1. -/
theorem sum_of_noise_changes_at_opposite_biases (v : ℝ) :
    (exp v + 1) / 2 + (exp (-v) + 1) / 2 - 2 = cosh v - 1 := by
  simp only [Real.sinh_eq, Real.cosh_eq, Real.tanh_eq_sinh_div_cosh]
  field_simp
  ring

/-- The logarithm of the saturation current relative to its value at T₀ has the derivative a/t² with respect to the reduced temperature t. -/
theorem log_saturation_current_temperature_slope (t a : ℝ) (ht : 0 < t) (ha : 0 < a) :
    deriv (fun t ↦ log (exp (a * (1 - 1 / t)))) t = a / t ^ 2 := by
  have hder : HasDerivAt (fun t ↦ log (exp (a * (1 - 1 / t)))) _ t :=
    ((((hasDerivAt_const _ 1).fun_div (hasDerivAt_id' _) (by positivity)).const_sub 1).const_mul a).exp.log (by positivity)
  rw [hder.deriv]
  field_simp
  ring

end ShotNoiseAndThermalNoiseOf
